import Mathlib

/-!
# Steam oxidation of silicon: growth rate and sensitivity of the water pressure to the torch flows

Silicon oxidises in steam by Si + 2H₂O → SiO₂ + 2H₂. Water diffuses with uniform flux through oxide of thickness x and constant permeability Qw (diffusivity times Henry solubility). Its pressure is pw at the gas side; pwis is its equivalent pressure at the Si/SiO₂ interface, where it is consumed irreversibly at the rate kr·pwis per area, kr being the rate constant. Balancing diffusion and reaction gives pwis = pw·Qw/(Qw + kr·x), taken here as a hypothesis. Nox is the number of SiO₂ units per oxide volume. Each takes two water molecules, so the growth rate is kr·pwis/(2·Nox).

The steam comes from a torch with hydrogen feed flow f and oxygen feed flow o at total pressure Pt. With oxygen in excess and complete combustion, the water pressure is Pt·f/(o + f/2). All quantities are positive, and log is the natural logarithm.
-/

open Real

namespace SteamOxidationOfSiliconGrowthRate

/-- With the interface water pressure pwis = pw·Qw/(Qw + kr·x), the growth rate kr·pwis/(2·Nox) equals b/(x + ℓ), where b = Qw·pw/(2·Nox) and ℓ = Qw/kr. -/
theorem oxide_growth_rate_in_terms_of_thickness (Qw kr x pw Nox pwis : ℝ) (hQw : 0 < Qw) (hkr : 0 < kr) (hx : 0 < x) (hpw : 0 < pw)
    (hNox : 0 < Nox) (epwis : pwis = pw * Qw / (Qw + kr * x)) :
    kr * pwis / (2 * Nox) = Qw * pw / (2 * Nox) / (x + Qw / kr) := by
  subst epwis
  field_simp
  ring

/-- At fixed oxygen flow and total pressure, the hydrogen flow f times the derivative with respect to f of the logarithm of the water pressure equals o/(o + f/2). -/
theorem water_pressure_log_sensitivity_to_hydrogen_flow (f o Pt : ℝ) (hf : 0 < f) (ho : 0 < o) (hPt : 0 < Pt) :
    f * deriv (fun f ↦ log (Pt * f / (o + f / 2))) f = o / (o + f / 2) := by
  have hder : HasDerivAt (fun f ↦ log (Pt * f / (o + f / 2))) _ f :=
    (((hasDerivAt_id' _).const_mul Pt).fun_div (((hasDerivAt_id' _).div_const 2).const_add o) (by positivity)).log (by positivity)
  rw [hder.deriv]
  field_simp
  ring

/-- At fixed hydrogen flow and total pressure, the oxygen flow o times the derivative with respect to o of the logarithm of the water pressure equals −o/(o + f/2). -/
theorem water_pressure_log_sensitivity_to_oxygen_flow (f o Pt : ℝ) (hf : 0 < f) (ho : 0 < o) (hPt : 0 < Pt) :
    o * deriv (fun o ↦ log (Pt * f / (o + f / 2))) o = (-o) / (o + f / 2) := by
  have hder : HasDerivAt (fun o ↦ log (Pt * f / (o + f / 2))) _ o :=
    ((hasDerivAt_const _ (Pt * f)).fun_div ((hasDerivAt_id' _).add_const (f / 2)) (by positivity)).log (by positivity)
  rw [hder.deriv]
  field_simp
  ring

end SteamOxidationOfSiliconGrowthRate
